import Mathlib

/-!
# Separating coordinates and reaction action for a parabolic barrier

A classical system with one degree of freedom moves over a parabolic barrier. The coordinate q is mass-weighted, with the barrier top at q = 0, and p is its momentum. The constant lam is the barrier rate λ > 0. The Hamiltonian, named Hm, is H = p²/2 − λ²q²/2, with the energy measured from the barrier top.

The motion separates in the coordinates u = (p + λq)/√(2λ) and s = (p − λq)/√(2λ), whose product I = us is called the reaction action. Where they appear as variables, uu stands for u and ss for s. The Poisson bracket is {f, g} = (∂f/∂q)(∂g/∂p) − (∂f/∂p)(∂g/∂q). In the bracket, u and s are written out in terms of q and p, and each deriv is a partial derivative with respect to q at fixed p, or to p at fixed q.
-/

open Real

namespace SeparatingCoordinatesAndReactionActionFor

/-- For λ > 0, the coordinates u = (p + λq)/√(2λ) and s = (p − λq)/√(2λ) have the Poisson bracket {u, s} = 1, so they form a canonical pair. -/
theorem poisson_bracket_u_s_eq_one (q p lam : ℝ) (hlam : 0 < lam) :
    deriv (fun q ↦ (p + lam * q) / √(2 * lam)) q * deriv (fun p ↦ (p - lam * q) / √(2 * lam)) p - deriv (fun p ↦ (p + lam * q) / √(2 * lam)) p * deriv (fun q ↦ (p - lam * q) / √(2 * lam)) q = 1 := by
  have hder1 : HasDerivAt (fun q ↦ (p + lam * q) / √(2 * lam)) _ q :=
    (((hasDerivAt_id' _).const_mul lam).const_add p).div_const (√(2 * lam))
  have hder2 : HasDerivAt (fun p ↦ (p - lam * q) / √(2 * lam)) _ p :=
    ((hasDerivAt_id' _).sub_const (lam * q)).div_const (√(2 * lam))
  have hder3 : HasDerivAt (fun p ↦ (p + lam * q) / √(2 * lam)) _ p :=
    ((hasDerivAt_id' _).add_const (lam * q)).div_const (√(2 * lam))
  have hder4 : HasDerivAt (fun q ↦ (p - lam * q) / √(2 * lam)) _ q :=
    (((hasDerivAt_id' _).const_mul lam).const_sub p).div_const (√(2 * lam))
  rw [hder1.deriv, hder2.deriv, hder3.deriv, hder4.deriv]
  field_simp
  rw [Real.sq_sqrt (by positivity)]
  ring

/-- For λ > 0, the Hamiltonian H = p²/2 − λ²q²/2 equals λus, the barrier rate times the reaction action. -/
theorem hamiltonian_eq_rate_mul_reaction_action (q p lam Hm ss uu : ℝ) (hlam : 0 < lam) (eHm : Hm = p ^ 2 / 2 - lam ^ 2 * q ^ 2 / 2)
    (ess : ss = (p - lam * q) / √(2 * lam)) (euu : uu = (p + lam * q) / √(2 * lam)) :
    lam * uu * ss = Hm := by
  subst euu ess eHm
  field_simp
  rw [Real.sq_sqrt (by positivity)]
  ring

end SeparatingCoordinatesAndReactionActionFor
